import Mathlib

/-!
# Weighting three alignment colours to cancel mark asymmetry

An alignment sensor reads a mark's position x in three colours. Colour i reads x + uᵢ·a + nᵢ, where x and the asymmetry amplitude a are unknown and common to all colours, and the noises nᵢ are independent with zero mean. The known dimensionless asymmetry coefficients are u1, u2, u3, and the known positive noise standard deviations are p1, p2, p3.

Summing over the three colours, g0 = Σ 1/pᵢ², g1 = Σ uᵢ/pᵢ² and g2 = Σ uᵢ²/pᵢ², and gD is the determinant g0·g2 − g1².

The position is estimated as a weighted sum of the readings, with weights h1, h2, h3 given by hᵢ = (g2 − g1·uᵢ)/(pᵢ²·gD). The asymmetry contributes a·Σ hᵢ·uᵢ to this estimate.
-/

open Real

namespace WeightingThreeAlignmentColoursToCancel

/-- For three colours, the determinant gD equals the sum of (uᵢ − uⱼ)²/(pᵢ·pⱼ)² over the three pairs of colours. -/
theorem determinant_eq_sum_of_squared_coefficient_differences (u1 u2 u3 p1 p2 p3 g0 g1 g2 gD : ℝ) (hp1 : 0 < p1) (hp2 : 0 < p2) (hp3 : 0 < p3)
    (eg0 : g0 = 1 / p1 ^ 2 + 1 / p2 ^ 2 + 1 / p3 ^ 2)
    (eg1 : g1 = u1 / p1 ^ 2 + u2 / p2 ^ 2 + u3 / p3 ^ 2)
    (eg2 : g2 = u1 ^ 2 / p1 ^ 2 + u2 ^ 2 / p2 ^ 2 + u3 ^ 2 / p3 ^ 2)
    (egD : gD = g0 * g2 - g1 ^ 2) :
    gD = (u1 - u2) ^ 2 / (p1 * p2) ^ 2 + (u1 - u3) ^ 2 / (p1 * p3) ^ 2 + (u2 - u3) ^ 2 / (p2 * p3) ^ 2 := by
  subst egD eg2 eg1 eg0
  ring

/-- If the determinant gD is nonzero, the three asymmetry coefficients, weighted with hᵢ = (g2 − g1·uᵢ)/(pᵢ²·gD), sum to zero. -/
theorem weights_cancel_asymmetry (u1 u2 u3 p1 p2 p3 g1 g2 g0 gD h1 h2 h3 : ℝ) (hp1 : 0 < p1) (hp2 : 0 < p2) (hp3 : 0 < p3)
    (hne : p1 ^ 2 * gD ≠ 0) (hne1 : p2 ^ 2 * gD ≠ 0) (hne2 : p3 ^ 2 * gD ≠ 0)
    (eg1 : g1 = u1 / p1 ^ 2 + u2 / p2 ^ 2 + u3 / p3 ^ 2)
    (eg2 : g2 = u1 ^ 2 / p1 ^ 2 + u2 ^ 2 / p2 ^ 2 + u3 ^ 2 / p3 ^ 2)
    (eg0 : g0 = 1 / p1 ^ 2 + 1 / p2 ^ 2 + 1 / p3 ^ 2) (egD : gD = g0 * g2 - g1 ^ 2)
    (eh1 : h1 = (g2 - g1 * u1) / (p1 ^ 2 * gD)) (eh2 : h2 = (g2 - g1 * u2) / (p2 ^ 2 * gD))
    (eh3 : h3 = (g2 - g1 * u3) / (p3 ^ 2 * gD)) :
    h1 * u1 + h2 * u2 + h3 * u3 = 0 := by
  subst eh3 eh2 eh1 egD eg0 eg2 eg1
  field_simp
  ring

end WeightingThreeAlignmentColoursToCancel
